import Mathlib

/-!
# Methane on graphene: leading effect of surface corrugation on adsorption entropy and heat capacity

Methane adsorbed on graphene is modelled as a classical two-dimensional gas of non-interacting molecules, at fixed area per molecule, in a lateral potential U with zero mean over a unit cell. Here tau is the thermal energy kT and u2 is the mean square ⟨U²⟩. To leading order, corrugation changes the free energy per molecule by −u2/(2·tau). The tau-derivative of this change is the added entropy loss on adsorption relative to a flat surface, in units of Boltzmann's constant k.

For the hexagonal potential U = −U₁[cos α + cos β + cos(α+β)], with cell angles α and β, bb = 9U₁/2 is the energy height from ring centre to carbon site, and the leading added loss is 3y²/4, with y = U₁/tau. Applying −tau·d/d(tau) to the added loss gives the change in heat capacity per molecule, in units of k. All three variables are positive.
-/

open Real

namespace MethaneOnGrapheneLeadingEffectOf

/-- The derivative of the leading free-energy correction −u2/(2·tau) with respect to tau is u2/(2·tau²), the leading added entropy loss in units of k. -/
theorem entropy_loss_from_free_energy_correction (tau u2 : ℝ) (htau : 0 < tau) (hu2 : 0 < u2) :
    deriv (fun tau ↦ (-u2) / (2 * tau)) tau = u2 / (2 * tau ^ 2) := by
  have hder : HasDerivAt (fun tau ↦ (-u2) / (2 * tau)) _ tau :=
    (hasDerivAt_const _ (-u2)).fun_div ((hasDerivAt_id' _).const_mul 2) (by positivity)
  rw [hder.deriv]
  ring

/-- With y = 2·bb/(9·tau), the leading added entropy loss 3y²/4 for the hexagonal potential equals bb²/(27·tau²). -/
theorem hexagonal_entropy_loss_in_terms_of_corrugation_height (tau bb : ℝ) (htau : 0 < tau) (hbb : 0 < bb) :
    3 * (2 * bb / (9 * tau)) ^ 2 / 4 = bb ^ 2 / (27 * tau ^ 2) := by
  ring

/-- Applying −tau·d/d(tau) to the leading added entropy loss bb²/(27·tau²) gives 2·bb²/(27·tau²). This leading heat-capacity correction, in units of k, is twice that loss. -/
theorem heat_capacity_correction_is_twice_entropy_loss (tau bb : ℝ) (htau : 0 < tau) (hbb : 0 < bb) :
    (-tau) * deriv (fun tau ↦ bb ^ 2 / (27 * tau ^ 2)) tau = 2 * bb ^ 2 / (27 * tau ^ 2) := by
  have hder : HasDerivAt (fun tau ↦ bb ^ 2 / (27 * tau ^ 2)) _ tau :=
    (hasDerivAt_const _ (bb ^ 2)).fun_div (((hasDerivAt_id' _).fun_pow 2).const_mul 27) (by positivity)
  rw [hder.deriv]
  field_simp
  ring

end MethaneOnGrapheneLeadingEffectOf
